import Mathlib

/-!
# Heating and driving pressure in a heated vertical duct

Gas flows steadily through a vertical duct of height H, whose heated surfaces are uniformly ΔT hotter than the entering gas. Temperature and speed are uniform over each cross-section, friction is linear in speed, and the gas's weight falls linearly with temperature.

x is the depth below the top divided by H. s (downflow) and q (upflow) are the speeds divided by u* = hWH/(CA), with constant heat transfer coefficient h, heated perimeter W, heat capacity per volume C and flow area A; y = 1/s. a is the friction pressure at speed u* divided by B, the buoyant pressure of a duct filled with gas at surface temperature. The driving pressure is the pressure at the top minus that at the bottom, plus ρ₀gH, with entering density ρ₀.

In the last theorem, x is instead an ideal gas's temperature rise divided by its initial absolute temperature.
-/

open Real

namespace HeatingAndDrivingPressureInA

/-- In downflow, the temperature excess 1 − exp(−x/s), in units of ΔT, satisfies the heat balance: s times its derivative with respect to x equals the remaining temperature difference to the surfaces. -/
theorem downflow_temperature_profile_satisfies_heat_balance (x s : ℝ) (hx : 0 < x) (hs : 0 < s) :
    s * deriv (fun x ↦ 1 - exp ((-x) / s)) x = 1 - (1 - exp ((-x) / s)) := by
  have hder : HasDerivAt (fun x ↦ 1 - exp ((-x) / s)) _ x :=
    ((hasDerivAt_id' _).fun_neg.div_const s).exp.const_sub 1
  rw [hder.deriv]
  field_simp
  ring

/-- In upflow, the temperature excess 1 − exp(−(1 − x)/q), in units of ΔT, satisfies the heat balance with the velocity −q in place of s. -/
theorem upflow_temperature_profile_satisfies_heat_balance (x q : ℝ) (hx : 0 < x) (hq : 0 < q) :
    (-q) * deriv (fun x ↦ 1 - exp ((-(1 - x)) / q)) x = 1 - (1 - exp ((-(1 - x)) / q)) := by
  have hder : HasDerivAt (fun x ↦ 1 - exp ((-(1 - x)) / q)) _ x :=
    (((hasDerivAt_id' _).const_sub 1).fun_neg.div_const q).exp.const_sub 1
  rw [hder.deriv]
  field_simp
  ring

/-- The derivative of the downflow driving pressure, in units of B, with respect to s is a − (1 − (1 + 1/s)·exp(−1/s)). -/
theorem deriv_downflow_driving_pressure (s a : ℝ) (hs : 0 < s) (ha : 0 < a) :
    deriv (fun s ↦ a * s + 1 - s * (1 - exp ((-1) / s))) s = a - (1 - (1 + 1 / s) * exp ((-1) / s)) := by
  have hder : HasDerivAt (fun s ↦ a * s + 1 - s * (1 - exp ((-1) / s))) _ s :=
    (((hasDerivAt_id' _).const_mul a).add_const 1).fun_sub ((hasDerivAt_id' _).fun_mul (((hasDerivAt_const _ (-1)).fun_div (hasDerivAt_id' _) (by positivity)).exp.const_sub 1))
  rw [hder.deriv]
  field_simp
  ring

/-- The rate at which buoyant pressure, in units of B, falls with s in downflow is 1 − (1 + y)·exp(−y). Its derivative with respect to y is y·exp(−y). -/
theorem deriv_buoyancy_loss_rate (y : ℝ) (hy : 0 < y) :
    deriv (fun y ↦ 1 - (1 + y) * exp (-y)) y = y * exp (-y) := by
  have hder : HasDerivAt (fun y ↦ 1 - (1 + y) * exp (-y)) _ y :=
    (((hasDerivAt_id' _).const_add 1).fun_mul (hasDerivAt_id' _).fun_neg.exp).const_sub 1
  rw [hder.deriv]
  ring

/-- When a equals 1 − (1 + y)·exp(−y), the downflow driving pressure at s = 1/y is 1 − exp(−y) in units of B. -/
theorem driving_pressure_at_zero_slope (y : ℝ) (hy : 0 < y) :
    (1 - (1 + y) * exp (-y)) / y + 1 - (1 - exp (-y)) / y = 1 - exp (-y) := by
  field_simp
  ring

/-- When an ideal gas is warmed at fixed pressure and its density falls to 1/(1 + x) of the initial value, the fractional loss of density is x/(1 + x). -/
theorem ideal_gas_density_deficit (x : ℝ) (hx : 0 < x) :
    1 - 1 / (1 + x) = x / (1 + x) := by
  field_simp
  ring

end HeatingAndDrivingPressureInA
